import Mathlib

/-!
# Alloy broadening and exciton radius in CdS₁₋ₓSeₓ

In CdS₁₋ₓSeₓ each anion site holds Se with probability p, independently of the others, and this disorder broadens the exciton line. w1 and w2 are the exciton densities |ψ|² at two anion sites.

The exciton peak energy is taken as quadratic in the composition, with coefficients k0, k1 and k2 of the powers 0, 1 and 2. It is fl, fm and fr at the compositions u − d, u and u + d.

G is the full linewidth at half maximum of an alloy sample, B that of the background, and S the magnitude of the slope of the peak energy in composition. The widths subtract in squares, and the exciton radius is proportional to (S²/(G² − B²))^(1/3).

In an exciton with equal carrier masses and a fixed centre of mass, r is a carrier's distance from that centre and q the Bohr radius of the relative motion.
-/

open Real

namespace AlloyBroadeningAndExcitonRadiusIn

/-- For two independently occupied sites, the mean square deviation of the density-weighted Se occupation from its mean, summed over the four occupations, is p(1 − p)(w1² + w2²). -/
theorem two_site_composition_variance (p w1 w2 : ℝ) (hp : 0 < p) (hw1 : 0 < w1) (hw2 : 0 < w2) :
    p ^ 2 * ((1 - p) * (w1 + w2)) ^ 2 + p * (1 - p) * (w1 - p * (w1 + w2)) ^ 2 + p * (1 - p) * (w2 - p * (w1 + w2)) ^ 2 + (1 - p) ^ 2 * (p * (w1 + w2)) ^ 2 = p * (1 - p) * (w1 ^ 2 + w2 ^ 2) := by
  ring

/-- For a quadratic peak energy, the difference of the two outer energies divided by 2d is the derivative with respect to composition at the middle sample. -/
theorem central_difference_eq_deriv_of_quadratic (d k0 k1 k2 u fl fr : ℝ) (hd : 0 < d) (efl : fl = k0 + k1 * (u - d) + k2 * (u - d) ^ 2)
    (efr : fr = k0 + k1 * (u + d) + k2 * (u + d) ^ 2) :
    (fr - fl) / (2 * d) = deriv (fun u ↦ k0 + k1 * u + k2 * u ^ 2) u := by
  subst efr efl
  have hder : HasDerivAt (fun u ↦ k0 + k1 * u + k2 * u ^ 2) _ u :=
    (((hasDerivAt_id' _).const_mul k1).const_add k0).fun_add (((hasDerivAt_id' _).fun_pow 2).const_mul k2)
  rw [hder.deriv]
  field_simp
  ring

/-- The combination (−3fl + 4fm − fr)/(2d) of the three peak energies equals k1 + 2k2(u − d), the slope of the quadratic at the lowest composition. -/
theorem slope_at_lower_composition_from_three_energies (d k0 k1 k2 u fl fm fr : ℝ) (hd : 0 < d)
    (efl : fl = k0 + k1 * (u - d) + k2 * (u - d) ^ 2) (efm : fm = k0 + k1 * u + k2 * u ^ 2)
    (efr : fr = k0 + k1 * (u + d) + k2 * (u + d) ^ 2) :
    ((-3) * fl + 4 * fm - fr) / (2 * d) = k1 + 2 * k2 * (u - d) := by
  subst efr efm efl
  field_simp
  ring

/-- The combination (fl − 4fm + 3fr)/(2d) of the three peak energies equals k1 + 2k2(u + d), the slope of the quadratic at the highest composition. -/
theorem slope_at_upper_composition_from_three_energies (d k0 k1 k2 u fl fm fr : ℝ) (hd : 0 < d)
    (efl : fl = k0 + k1 * (u - d) + k2 * (u - d) ^ 2) (efm : fm = k0 + k1 * u + k2 * u ^ 2)
    (efr : fr = k0 + k1 * (u + d) + k2 * (u + d) ^ 2) :
    (fl - 4 * fm + 3 * fr) / (2 * d) = k1 + 2 * k2 * (u + d) := by
  subst efr efm efl
  field_simp
  ring

/-- The second difference of the three peak energies, divided by 2d², is the quadratic coefficient k2. -/
theorem quadratic_coefficient_from_three_energies (d k0 k1 k2 u fl fm fr : ℝ) (hd : 0 < d)
    (efl : fl = k0 + k1 * (u - d) + k2 * (u - d) ^ 2) (efm : fm = k0 + k1 * u + k2 * u ^ 2)
    (efr : fr = k0 + k1 * (u + d) + k2 * (u + d) ^ 2) :
    (fl - 2 * fm + fr) / (2 * d ^ 2) = k2 := by
  subst efr efm efl
  field_simp
  ring

/-- The derivative of the logarithm of the exciton radius, written up to an additive constant, with respect to the total linewidth G is −2G/(3(G² − B²)). -/
theorem deriv_log_radius_wrt_total_width (G B S : ℝ) (hG : 0 < G) (hB : 0 < B) (hS : 0 < S) (hne : G ^ 2 - B ^ 2 ≠ 0)
    (hne1 : 3 * (G ^ 2 - B ^ 2) ≠ 0) :
    deriv (fun G ↦ log (S ^ 2 / (G ^ 2 - B ^ 2)) / 3) G = (-2) * G / (3 * (G ^ 2 - B ^ 2)) := by
  have hder : HasDerivAt (fun G ↦ log (S ^ 2 / (G ^ 2 - B ^ 2)) / 3) _ G :=
    (((hasDerivAt_const _ (S ^ 2)).fun_div (((hasDerivAt_id' _).fun_pow 2).sub_const (B ^ 2)) hne).log (by positivity)).div_const 3
  rw [hder.deriv]
  field_simp
  ring

/-- The derivative of the logarithm of the exciton radius, written up to an additive constant, with respect to the background linewidth B is 2B/(3(G² − B²)). -/
theorem deriv_log_radius_wrt_background_width (G B S : ℝ) (hG : 0 < G) (hB : 0 < B) (hS : 0 < S) (hne : G ^ 2 - B ^ 2 ≠ 0)
    (hne1 : 3 * (G ^ 2 - B ^ 2) ≠ 0) :
    deriv (fun B ↦ log (S ^ 2 / (G ^ 2 - B ^ 2)) / 3) B = 2 * B / (3 * (G ^ 2 - B ^ 2)) := by
  have hder : HasDerivAt (fun B ↦ log (S ^ 2 / (G ^ 2 - B ^ 2)) / 3) _ B :=
    (((hasDerivAt_const _ (S ^ 2)).fun_div (((hasDerivAt_id' _).fun_pow 2).const_sub (G ^ 2)) hne).log (by positivity)).div_const 3
  rw [hder.deriv]
  field_simp
  ring

/-- The 1s density of radius q, taken at the distance 2r and multiplied by 8, equals the 1s density of radius q/2 at the distance r. -/
theorem rescaled_relative_density_eq_1s_density_of_half_radius (r q : ℝ) (hr : 0 < r) (hq : 0 < q) :
    8 * exp ((-4) * r / q) / (π * q ^ 3) = exp ((-2) * r / (q / 2)) / (π * (q / 2) ^ 3) := by
  ring

end AlloyBroadeningAndExcitonRadiusIn
